import Mathlib

/-!
# Algebraic steps towards the RPA correlation energy of the electron gas

Consider the unpolarised uniform electron gas at zero temperature, in Hartree atomic units, with particle–hole pairs treated as bosons (random-phase approximation). Here k is the Fermi wave number, n = k³/(3π²) the density, D = k/π² the density of states per volume at the Fermi energy, and λ = 1/(πk). For momentum transfer q and imaginary frequency iξ, z = q/(2k), u = ξ/(qk), and V = 4π/q² is the Coulomb interaction.

An electron with wave-vector component tk along q gives the pair energy qk·x, where x = t + z. A slice dt of the Fermi sphere holds k³(1 − t²)dt/(4π²) states per volume, counting both spins. The response function is χ₀ = −Df, with the Lindhard function f = (1/(4z)) ∫ (1 − t²)x/(x² + u²) dt over −1 ≤ t ≤ 1. The correlation energy per electron integrates ln(1 − Vχ₀) + Vχ₀ with measure q²dq/(2π²n) · dξ/(2π).
-/

open Real

namespace AlgebraicStepsTowardsTheRpaCorrelation

/-- Twice the state-counting factor k³/(4π²), divided by the energy scale qk with q = 2kz, equals D/(4z), the prefactor of the integral over t in −χ₀. -/
theorem lindhard_prefactor_eq_density_of_states_div_four_z (z k : ℝ) (hz : 0 < z) (hk : 0 < k) :
    2 * (k ^ 3 / (4 * π ^ 2)) / (2 * k * z * k) = k / π ^ 2 / (4 * z) := by
  field_simp

/-- For positive z, u and x, the Lindhard integrand (1 − t²)x/(x² + u²) with t = x − z splits into the polynomial 2z − x and the remainder term ((1 − z² + u²)x − 2zu²)/(x² + u²). -/
theorem lindhard_integrand_polynomial_division (z u x : ℝ) (hz : 0 < z) (hu : 0 < u) (hx : 0 < x) :
    (1 - (x - z) ^ 2) * x / (x ^ 2 + u ^ 2) = 2 * z - x + ((1 - z ^ 2 + u ^ 2) * x - 2 * z * u ^ 2) / (x ^ 2 + u ^ 2) := by
  field_simp
  ring

/-- The Coulomb interaction V = 4π/q² at q = 2kz, multiplied by the density of states D = k/π², equals λ/z² with λ = 1/(πk). -/
theorem coulomb_times_density_of_states_eq_lambda_div_z_sq (z k : ℝ) (hz : 0 < z) (hk : 0 < k) :
    4 * π / (2 * k * z) ^ 2 * k / π ^ 2 = 1 / (π * k) / z ^ 2 := by
  field_simp
  ring

/-- With q = 2kz, dq/dz = 2k and dξ/du = 2k²z, the weight q²(dq/dz)/(2π²n) · (dξ/du)/(2π) in the correlation energy per electron equals 12z³/(π³λ²). -/
theorem correlation_energy_measure_in_dimensionless_variables (z k : ℝ) (hz : 0 < z) (hk : 0 < k) :
    (2 * k * z) ^ 2 * 2 * k / (2 * π ^ 2 * k ^ 3 / (3 * π ^ 2)) * (2 * k ^ 2 * z) / (2 * π) = 12 * z ^ 3 / (π ^ 3 * (1 / (π * k)) ^ 2) := by
  field_simp
  ring

end AlgebraicStepsTowardsTheRpaCorrelation
